import Mathlib

/-!
# Ligand loss of a chemisorbed precursor ML₃ as a function of by-product pressure

A precursor ML₃, such as trimethylaluminium, is adsorbed on identical, independent surface sites in equilibrium at temperature T. It can lose m = 0, 1, 2 or 3 ligands, each step consuming a surface hydroxyl and releasing HL, an ideal gas at partial pressure p. Temperature and hydroxyl activity η are fixed.

The variable is u = ln(p/p°), with p° the standard pressure. The state with m ligands lost has weight Kₘ·exp(−m·u), where Kₘ = ηᵐ·exp(−Gₘ/kT), Gₘ is the summed standard free energy of the first m steps, k is Boltzmann's constant, and K₀ = 1. The positive constants c1, c2, c3 are K₁, K₂, K₃. Zsym is the sum Z of the four weights, so state m has probability Pₘ = Kₘ·exp(−m·u)/Z. msym is the mean number of ligands lost per adsorbed metal atom, Σ m·Pₘ.
-/

open Real

namespace LigandLossOfAChemisorbedPrecursor

/-- For a precursor with three ligands, the mean number of ligands lost equals −∂ln Z/∂u, where u is the logarithm of the reduced by-product pressure. -/
theorem mean_ligand_loss_eq_neg_deriv_log_weight_sum (u c1 c2 c3 Zsym msym : ℝ) (hc1 : 0 < c1) (hc2 : 0 < c2) (hc3 : 0 < c3)
    (eZsym : Zsym = 1 + c1 * exp (-u) + c2 * exp ((-2) * u) + c3 * exp ((-3) * u))
    (emsym : msym = (c1 * exp (-u) + 2 * c2 * exp ((-2) * u) + 3 * c3 * exp ((-3) * u)) / Zsym) :
    -deriv (fun u ↦ log (1 + c1 * exp (-u) + c2 * exp ((-2) * u) + c3 * exp ((-3) * u))) u = msym := by
  subst emsym eZsym
  have hder : HasDerivAt (fun u ↦ log (1 + c1 * exp (-u) + c2 * exp ((-2) * u) + c3 * exp ((-3) * u))) _ u :=
    (((((hasDerivAt_id' _).fun_neg.exp.const_mul c1).const_add 1).fun_add (((hasDerivAt_id' _).const_mul (-2)).exp.const_mul c2)).fun_add (((hasDerivAt_id' _).const_mul (-3)).exp.const_mul c3)).log (by positivity)
  rw [hder.deriv]
  ring

/-- For a precursor with three ligands, the probability P₂ of having lost exactly two has a logarithmic slope ∂ln P₂/∂u equal to the mean number of ligands lost minus 2. -/
theorem deriv_log_prob_two_ligands_lost_eq_mean_loss_sub_two (u c1 c2 c3 Zsym msym : ℝ) (hc1 : 0 < c1) (hc2 : 0 < c2) (hc3 : 0 < c3)
    (eZsym : Zsym = 1 + c1 * exp (-u) + c2 * exp ((-2) * u) + c3 * exp ((-3) * u))
    (emsym : msym = (c1 * exp (-u) + 2 * c2 * exp ((-2) * u) + 3 * c3 * exp ((-3) * u)) / Zsym) :
    deriv (fun u ↦ log (c2 * exp ((-2) * u) / (1 + c1 * exp (-u) + c2 * exp ((-2) * u) + c3 * exp ((-3) * u)))) u = msym - 2 := by
  subst emsym eZsym
  have hder : HasDerivAt (fun u ↦ log (c2 * exp ((-2) * u) / (1 + c1 * exp (-u) + c2 * exp ((-2) * u) + c3 * exp ((-3) * u)))) _ u :=
    ((((hasDerivAt_id' _).const_mul (-2)).exp.const_mul c2).fun_div (((((hasDerivAt_id' _).fun_neg.exp.const_mul c1).const_add 1).fun_add (((hasDerivAt_id' _).const_mul (-2)).exp.const_mul c2)).fun_add (((hasDerivAt_id' _).const_mul (-3)).exp.const_mul c3)) (by positivity)).log (by positivity)
  rw [hder.deriv]
  field_simp
  ring

end LigandLossOfAChemisorbedPrecursor
